import Mathlib

/-!
# Parabolic quantum dots: centre of mass and absorption peak

A layer of quantum dots is lit at normal incidence with light polarised along x. The conduction electrons of a dot have equal, constant effective mass m and are confined laterally by a parabolic well of angular frequency ω₀. For a dot with three electrons, x1, x2 and x3 are their x coordinates, so (x1 + x2 + x3)/3 is the x coordinate of their centre of mass.

The dots differ in size but share the same m and electron number. Their oscillator length ℓ = √(ħ/(mω₀)) is log-normally distributed, and et is the standard deviation of ln ℓ. Each dot alone has a sharp line at ω₀. The layer absorbs weakly, and each dot is driven by the incident field alone. At fixed median ℓ and fixed number of dots per area, the peak absorptance is then proportional to exp(2 et²)/et.
-/

open Real

namespace ParabolicQuantumDotsCentreOfMass

/-- For three electrons, the sum of the squared x coordinates equals three times the square of the centre-of-mass coordinate plus one third of the sum of the squared pair differences. -/
theorem sum_sq_eq_center_of_mass_add_pair_differences (x1 x2 x3 : ℝ) :
    x1 ^ 2 + x2 ^ 2 + x3 ^ 2 = 3 * ((x1 + x2 + x3) / 3) ^ 2 + ((x1 - x2) ^ 2 + (x1 - x3) ^ 2 + (x2 - x3) ^ 2) / 3 := by
  ring

/-- For et > 0, the derivative of the peak-height factor exp(2 et²)/et with respect to the size broadening et is (4 et² − 1) exp(2 et²)/et². -/
theorem deriv_peak_height_factor (et : ℝ) (het : 0 < et) :
    deriv (fun et ↦ exp (2 * et ^ 2) / et) et = (4 * et ^ 2 - 1) * exp (2 * et ^ 2) / et ^ 2 := by
  have hder : HasDerivAt (fun et ↦ exp (2 * et ^ 2) / et) _ et :=
    (((hasDerivAt_id' _).fun_pow 2).const_mul 2).exp.fun_div (hasDerivAt_id' _) (by positivity)
  rw [hder.deriv]
  ring

end ParabolicQuantumDotsCentreOfMass
